import Mathlib

/-!
# Algebraic steps in the s–p hybridisation binding of a closed-shell s² solid

Atoms with two s electrons and empty p orbitals form a tight-binding lattice with nearest-neighbour Slater–Koster hopping. The band energy per atom is expanded in the hopping, assuming ρ = 2τ/Δ < 1, where Δ is the s–p separation and τ the norm of the hopping operator. With z neighbours, the second-order term is −2zVspσ²/Δ.

Dx is Δ, x is τ, and rr stands for ρ, treated as an independent variable. The hopping integrals are xs = Vppσ, xp = Vppπ and xa = Vssσ. At third order, each ordered nearest-neighbour triangle contributes Vspσ²(3xp − xs)/4 to the trace containing p–p hopping and Vspσ²·xa/2 to the trace containing s–s hopping. Lx is the spin–orbit splitting Λ, which places the p levels at Δ − 2Λ/3 (J = 1/2) and Δ + Λ/3 (J = 3/2) above the s level.
-/

open Real

namespace AlgebraicStepsInTheSP

/-- For positive Δ, τ and ρ with ρ ≠ 1, the expression (4Δ/3)(2τ/Δ)³/(1 − ρ) for the bound on the band energy beyond second order equals 32τ³/(3Δ²(1 − ρ)). -/
theorem remainder_bound_in_terms_of_hopping_norm (Dx x rr : ℝ) (hDx : 0 < Dx) (hx : 0 < x) (hrr : 0 < rr) (hne : 1 - rr ≠ 0)
    (hne1 : 3 * Dx ^ 2 * (1 - rr) ≠ 0) :
    4 * Dx / 3 * (2 * x / Dx) ^ 3 / (1 - rr) = 32 * x ^ 3 / (3 * Dx ^ 2 * (1 - rr)) := by
  field_simp
  ring

/-- Twice the difference between the p–p triangle factor (3Vppπ − Vppσ)/4 and the s–s triangle factor Vssσ/2 equals (3Vppπ − Vppσ − 2Vssσ)/2, the combination of hopping integrals in the third-order energy. -/
theorem third_order_triangle_hopping_coefficient (xs xp xa : ℝ) :
    2 * ((3 * xp - xs) / 4 - xa / 2) = (3 * xp - xs - 2 * xa) / 2 := by
  ring

/-- For positive Δ and Λ with Δ ≠ 2Λ/3, the inverse separations of the J = 1/2 and J = 3/2 p levels from the s level, weighted by 1/3 and 2/3, sum to 1/Δ times the factor 1 + 2Λ²/(9(Δ − 2Λ/3)(Δ + Λ/3)). -/
theorem weighted_inverse_separation_with_spin_orbit_splitting (Dx Lx : ℝ) (hDx : 0 < Dx) (hLx : 0 < Lx) (hne : 3 * (Dx - 2 * Lx / 3) ≠ 0)
    (hne1 : 9 * (Dx - 2 * Lx / 3) * (Dx + Lx / 3) ≠ 0) :
    1 / (3 * (Dx - 2 * Lx / 3)) + 2 / (3 * (Dx + Lx / 3)) = (1 + 2 * Lx ^ 2 / (9 * (Dx - 2 * Lx / 3) * (Dx + Lx / 3))) / Dx := by
  grind

end AlgebraicStepsInTheSP
